import Mathlib

/-!
# Parameter counts for random matrices with paired levels

A random Hermitian matrix H has levels in pairs ±E, as for the states bound in a superconducting vortex core. Its real parameters are split into level energies and links, a link being an independent real matrix element that joins two levels. The number of positive levels, with a doubly degenerate level counted once, is p in the classes C, D, CI and DIII and n in the chiral classes BDI, AIII and CII. In the chiral classes H = [[0, Z], [Z†, 0]], where Z is an n × (n + nu) matrix and b is the number of real numbers per entry of Z: 1 for real, 2 for complex, 4 for quaternion entries. Each sum lists the energies, then the links within pairs and to zero modes, then the links between different pairs.
-/

open Real

namespace ParameterCountsForRandomMatricesWith

/-- In class C, p energies, 2p links within pairs and 2p(p − 1) links between different pairs add up to p(2p + 1), the number of real parameters in H. -/
theorem class_c_energies_and_links_sum (p : ℝ) (hp : 0 < p) :
    p + 2 * p + 2 * p * (p - 1) = p * (2 * p + 1) := by
  ring

/-- In class D with even matrix size 2p, p energies and 2p(p − 1) links between different pairs add up to p(2p − 1), the number of real parameters in H. -/
theorem class_d_energies_and_links_sum (p : ℝ) (hp : 0 < p) :
    p + 2 * p * (p - 1) = p * (2 * p - 1) := by
  ring

/-- In class CI, p energies, p links within pairs and p(p − 1) links between different pairs add up to p(p + 1), the number of real parameters in a complex symmetric p × p matrix. -/
theorem class_ci_energies_and_links_sum (p : ℝ) (hp : 0 < p) :
    p + p + p * (p - 1) = p * (p + 1) := by
  ring

/-- In class DIII, p energies, p links within pairs and 4p(p − 1) links between different pairs add up to 2p(2p − 1), the number of real parameters in a complex antisymmetric 2p × 2p matrix. -/
theorem class_diii_energies_and_links_sum (p : ℝ) (hp : 0 < p) :
    p + p + 4 * p * (p - 1) = 2 * p * (2 * p - 1) := by
  ring

/-- In the chiral classes, n energies, b(nu + 1) − 1 links per pair within the pair and to zero modes, and b·n(n − 1) links between different pairs add up to b·n(n + nu), the number of real parameters in Z. -/
theorem chiral_classes_energies_and_links_sum (n nu b : ℝ) (hn : 0 < n) (hnu : 0 < nu) (hb : 0 < b) :
    n + n * (b * (nu + 1) - 1) + b * n * (n - 1) = b * n * (n + nu) := by
  ring

end ParameterCountsForRandomMatricesWith
